import Mathlib

/-!
# Grain boundaries in series with Gaussian barrier heights

A current crosses several polysilicon grain boundaries in series. Each has resistance r₀·exp(E/kT), with a common constant prefactor r₀. The barriers E are independent draws from one Gaussian distribution and do not change with temperature; grain interiors and contacts add no resistance.

In the first theorem, b = 1/kT, y is a barrier energy, m is the mean barrier and g is the standard deviation of the barriers. The mean resistance of a boundary is proportional to the integral of exp(b·y − (y − m)²/(2g²)) over y.

In the second theorem, b is instead the dimensionless ratio g/kT, and z = (E − m)/g is the standardised barrier of one boundary. Its weight is exp(b·z), and c is the sum of the corresponding weights of the other boundaries. Thus p = exp(b·z)/(exp(b·z) + c) is this boundary's share of the total resistance.
-/

open Real

namespace GrainBoundariesInSeriesWithGaussian

/-- For positive b, m and g, the exponent of the resistance-weighted barrier distribution equals b·m + b²g²/2 plus the exponent of a Gaussian of the same width g centred at m + b·g². -/
theorem resistance_weighted_gaussian_exponent_complete_square (b m g y : ℝ) (hb : 0 < b) (hm : 0 < m) (hg : 0 < g) :
    b * y - (y - m) ^ 2 / (2 * g ^ 2) = b * m + b ^ 2 * g ^ 2 / 2 - (y - m - b * g ^ 2) ^ 2 / (2 * g ^ 2) := by
  field_simp
  ring

/-- For positive b and c, the derivative of a boundary's resistance share p with respect to its standardised barrier z, with the other barriers fixed, is b·p·(1 − p). Here b is the standard deviation of the barriers divided by kT. -/
theorem deriv_resistance_share_wrt_standardised_barrier (b c z : ℝ) (hb : 0 < b) (hc : 0 < c) :
    deriv (fun z ↦ exp (b * z) / (exp (b * z) + c)) z = b * exp (b * z) / (exp (b * z) + c) * (1 - exp (b * z) / (exp (b * z) + c)) := by
  have hder : HasDerivAt (fun z ↦ exp (b * z) / (exp (b * z) + c)) _ z :=
    ((hasDerivAt_id' _).const_mul b).exp.fun_div (((hasDerivAt_id' _).const_mul b).exp.add_const c) (by positivity)
  rw [hder.deriv]
  field_simp

end GrainBoundariesInSeriesWithGaussian
